import Mathlib

/-!
# Triode current and saturation point of a floating-gate cell with drain coupling

An n-channel floating-gate cell with grounded source and body obeys the square-law model (gradual channel, constant mobility, no body effect or channel shortening). Control gate and drain are at voltages vg and vd. The floating gate has potential vf, charge qq, threshold vtf and capacitances cg, cd, cz to control gate, drain and source/body; ct is their sum, ag=cg/ct, ad=cd/ct. The control-gate threshold at zero drain bias is vt; bb=μCₒₓW/L is the gain factor. The overdrive uu=vf−vtf equals u0=ag(vg−vt) at zero drain bias. The current is bb(u0·vd−(1/2−ad)vd²) in the triode range and bb·uu²/2 beyond the saturation voltage vs=u0/(1−ad). A split-gate cell adds a source-side select section with gain factor bs and overdrive us; vx is the channel potential where the sections meet, and jz is the current for vx=0. Each theorem takes its independent variables, including qq, as positive.
-/

open Real

namespace TriodeCurrentAndSaturationPointOf

/-- With the floating gate at vf = ag·vg + ad·vd + qq/ct, the charges on its three capacitors add up to the stored charge qq. -/
theorem floating_gate_potential_satisfies_charge_balance (vd vg qq cg cd cz ct vf : ℝ) (hvd : 0 < vd) (hvg : 0 < vg) (hqq : 0 < qq) (hcg : 0 < cg)
    (hcd : 0 < cd) (hcz : 0 < cz) (ect : ct = cg + cd + cz)
    (evf : vf = cg / ct * vg + cd / ct * vd + qq / ct) :
    cg * (vf - vg) + cd * (vf - vd) + cz * vf = qq := by
  subst evf ect
  field_simp
  ring

/-- The cell threshold (vtf − qq/ct)/ag equals vtf/ag − qq/cg. -/
theorem cell_threshold_in_terms_of_stored_charge (vtf qq cg cd cz ct : ℝ) (hvtf : 0 < vtf) (hqq : 0 < qq) (hcg : 0 < cg) (hcd : 0 < cd)
    (hcz : 0 < cz) (ect : ct = cg + cd + cz) :
    (vtf - qq / ct) / (cg / ct) = vtf / (cg / ct) - qq / cg := by
  subst ect
  field_simp

/-- The floating-gate overdrive vf − vtf equals ag(vg − vt) + ad·vd, where vt = vtf/ag − qq/cg is the cell threshold. -/
theorem overdrive_in_terms_of_cell_threshold (vd vg vtf qq cg cd cz ct vf : ℝ) (hvd : 0 < vd) (hvg : 0 < vg) (hvtf : 0 < vtf)
    (hqq : 0 < qq) (hcg : 0 < cg) (hcd : 0 < cd) (hcz : 0 < cz) (ect : ct = cg + cd + cz)
    (evf : vf = cg / ct * vg + cd / ct * vd + qq / ct) :
    vf - vtf = cg / ct * (vg - (vtf / (cg / ct) - qq / cg)) + cd / ct * vd := by
  subst evf ect
  field_simp
  ring

/-- The derivative of the triode current with respect to the control-gate voltage is ag·bb·vd. -/
theorem triode_transconductance (vd bb vg vt ag ad : ℝ) (hvd : 0 < vd) (hbb : 0 < bb) (hvg : 0 < vg) (hvt : 0 < vt)
    (hag : 0 < ag) (had : 0 < ad) :
    deriv (fun vg ↦ bb * (ag * (vg - vt) * vd - (1 / 2 - ad) * vd ^ 2)) vg = ag * bb * vd := by
  have hder : HasDerivAt (fun vg ↦ bb * (ag * (vg - vt) * vd - (1 / 2 - ad) * vd ^ 2)) _ vg :=
    (((((hasDerivAt_id' _).sub_const vt).const_mul ag).mul_const vd).sub_const ((1 / 2 - ad) * vd ^ 2)).const_mul bb
  rw [hder.deriv]
  ring

/-- For ad ≠ 1, at the drain voltage vs = ag(vg − vt)/(1 − ad) the overdrive ag(vg − vt) + ad·vs equals vs. -/
theorem overdrive_equals_drain_voltage_at_saturation (vg vt ag ad vs : ℝ) (hvg : 0 < vg) (hvt : 0 < vt) (hag : 0 < ag) (had : 0 < ad)
    (hne : 1 - ad ≠ 0) (evs : vs = ag * (vg - vt) / (1 - ad)) :
    ag * (vg - vt) + ad * vs = vs := by
  subst evs
  field_simp
  ring

/-- For ad ≠ 1, the triode expression for the current takes the value bb·ag²(vg − vt)²/(2(1 − ad)²) at the saturation voltage. -/
theorem triode_current_at_saturation_voltage (bb vg vt ag ad vs : ℝ) (hbb : 0 < bb) (hvg : 0 < vg) (hvt : 0 < vt) (hag : 0 < ag)
    (had : 0 < ad) (hne : 1 - ad ≠ 0) (hne1 : 2 * (1 - ad) ^ 2 ≠ 0)
    (evs : vs = ag * (vg - vt) / (1 - ad)) :
    bb * (ag * (vg - vt) * vs - (1 / 2 - ad) * vs ^ 2) = bb * ag ^ 2 * (vg - vt) ^ 2 / (2 * (1 - ad) ^ 2) := by
  subst evs
  field_simp
  ring

/-- The derivative of the triode current with respect to the drain voltage is bb(u0 − (1 − 2ad)vd). -/
theorem triode_output_conductance (u0 vd bb ad : ℝ) (hu0 : 0 < u0) (hvd : 0 < vd) (hbb : 0 < bb) (had : 0 < ad) :
    deriv (fun vd ↦ bb * (u0 * vd - (1 / 2 - ad) * vd ^ 2)) vd = bb * (u0 - (1 - 2 * ad) * vd) := by
  have hder : HasDerivAt (fun vd ↦ bb * (u0 * vd - (1 / 2 - ad) * vd ^ 2)) _ vd :=
    (((hasDerivAt_id' _).const_mul u0).fun_sub (((hasDerivAt_id' _).fun_pow 2).const_mul (1 / 2 - ad))).const_mul bb
  rw [hder.deriv]
  ring

/-- The derivative of the saturation current (bb/2)(ag(vg − vt) + ad·vd)² with respect to the drain voltage is bb·ad times the overdrive. -/
theorem saturation_output_conductance (vd bb vg vt ag ad : ℝ) (hvd : 0 < vd) (hbb : 0 < bb) (hvg : 0 < vg) (hvt : 0 < vt)
    (hag : 0 < ag) (had : 0 < ad) :
    deriv (fun vd ↦ bb / 2 * (ag * (vg - vt) + ad * vd) ^ 2) vd = bb * ad * (ag * (vg - vt) + ad * vd) := by
  have hder : HasDerivAt (fun vd ↦ bb / 2 * (ag * (vg - vt) + ad * vd) ^ 2) _ vd :=
    ((((hasDerivAt_id' _).const_mul ad).const_add (ag * (vg - vt))).fun_pow 2).const_mul (bb / 2)
  rw [hder.deriv]
  ring

/-- For ad ≠ 1, the saturation expression for the current takes the value (bb/2)vs² at the drain voltage vs. -/
theorem saturation_current_at_saturation_voltage (bb vg vt ag ad vs : ℝ) (hbb : 0 < bb) (hvg : 0 < vg) (hvt : 0 < vt) (hag : 0 < ag)
    (had : 0 < ad) (hne : 1 - ad ≠ 0) (evs : vs = ag * (vg - vt) / (1 - ad)) :
    bb / 2 * (ag * (vg - vt) + ad * vs) ^ 2 = bb / 2 * vs ^ 2 := by
  subst evs
  field_simp
  ring

/-- For ad ≠ 1, the derivative of the saturation current with respect to the drain voltage, taken at vs, is bb·ad·vs. -/
theorem saturation_output_conductance_at_saturation_voltage (bb vg vt ag ad vs : ℝ) (hbb : 0 < bb) (hvg : 0 < vg) (hvt : 0 < vt) (hag : 0 < ag)
    (had : 0 < ad) (hne : 1 - ad ≠ 0) (evs : vs = ag * (vg - vt) / (1 - ad)) :
    deriv (fun vd ↦ bb / 2 * (ag * (vg - vt) + ad * vd) ^ 2) vs = bb * ad * vs := by
  subst evs
  have hder : HasDerivAt (fun vd ↦ bb / 2 * (ag * (vg - vt) + ad * vd) ^ 2) _ (ag * (vg - vt) / (1 - ad)) :=
    ((((hasDerivAt_id' _).const_mul ad).const_add (ag * (vg - vt))).fun_pow 2).const_mul (bb / 2)
  rw [hder.deriv]
  grind

/-- The derivative of the saturation current with respect to the control-gate voltage is bb·ag times the overdrive. -/
theorem saturation_transconductance (vd bb vg vt ag ad : ℝ) (hvd : 0 < vd) (hbb : 0 < bb) (hvg : 0 < vg) (hvt : 0 < vt)
    (hag : 0 < ag) (had : 0 < ad) :
    deriv (fun vg ↦ bb / 2 * (ag * (vg - vt) + ad * vd) ^ 2) vg = bb * ag * (ag * (vg - vt) + ad * vd) := by
  have hder : HasDerivAt (fun vg ↦ bb / 2 * (ag * (vg - vt) + ad * vd) ^ 2) _ vg :=
    (((((hasDerivAt_id' _).sub_const vt).const_mul ag).add_const (ad * vd)).fun_pow 2).const_mul (bb / 2)
  rw [hder.deriv]
  ring

/-- In the split-gate cell, the floating-gate section's current jz − bb(uu·vx − vx²/2) minus the select section's triode current bs(us·vx − vx²/2) equals the quadratic (bb + bs)vx²/2 − (bb·uu + bs·us)vx + jz. -/
theorem split_gate_current_difference_is_quadratic (bb uu us bs vx jz : ℝ) (hbb : 0 < bb) (huu : 0 < uu) (hus : 0 < us) (hbs : 0 < bs)
    (hvx : 0 < vx) (hjz : 0 < jz) :
    jz - bb * (uu * vx - vx ^ 2 / 2) - bs * (us * vx - vx ^ 2 / 2) = (bb + bs) * vx ^ 2 / 2 - (bb * uu + bs * us) * vx + jz := by
  ring

end TriodeCurrentAndSaturationPointOf
